import Mathlib

/-!
# Morse oscillator: term values and the ground-state function of the factorisation

A diatomic molecule of reduced mass μ vibrates nonrelativistically, with zero angular momentum, in the Morse potential V(r) = hcDₑ[1 − exp(−a(r − rₑ))]², extended to all real r. Dₑ is the well depth as a wavenumber, a an inverse length and rₑ the equilibrium distance.

In the theorems, x = a(r − rₑ) is the reduced displacement, L = √(2μhcDₑ)/(aħ) is dimensionless, and w = ħ²a²/(2μhc) is a wavenumber, so Dₑ = L²w. The vibrational quantum number n is treated as a real variable. The bound levels, taken as given, lie w(L − n − 1/2)² below the dissociation limit.

The reduced Hamiltonian is the member p = L − 1/2 of the family Hₚ = Aₚ†Aₚ − p², with Aₚ = d/dx + gp and gp = p − L·exp(−x). The symbol ph is the value at x of φₚ(x) = exp(−px − L·exp(−x)), the unnormalised ground-state function of Hₚ for p > 0.
-/

open Real

namespace MorseOscillatorTermValuesAndThe

/-- For positive L and w, the term value w[L² − (L − n − 1/2)²], counted from the potential minimum, equals ωₑ(n + 1/2) − ωₑxₑ(n + 1/2)² with ωₑ = 2Lw and ωₑxₑ = w. -/
theorem morse_term_value_eq_harmonic_sub_anharmonic (L w n : ℝ) (hL : 0 < L) (hw : 0 < w) :
    w * (L ^ 2 - (L - n - 1 / 2) ^ 2) = 2 * L * w * (n + 1 / 2) - w * (n + 1 / 2) ^ 2 := by
  ring

/-- For positive L and p, at any x > 0, the derivative of φₚ(x) = exp(−px − L·exp(−x)) with respect to x equals −gp·ph. That is, Aₚφₚ vanishes at that point. -/
theorem ground_state_function_satisfies_first_order_equation (x L p gp ph : ℝ) (hx : 0 < x) (hL : 0 < L) (hp : 0 < p) (egp : gp = p - L * exp (-x))
    (eph : ph = exp ((-p) * x - L * exp (-x))) :
    deriv (fun x ↦ exp ((-p) * x - L * exp (-x))) x = (-gp) * ph := by
  subst eph egp
  have hder : HasDerivAt (fun x ↦ exp ((-p) * x - L * exp (-x))) _ x :=
    (((hasDerivAt_id' _).const_mul (-p)).fun_sub ((hasDerivAt_id' _).fun_neg.exp.const_mul L)).exp
  rw [hder.deriv]
  ring

end MorseOscillatorTermValuesAndThe
